import Mathlib

/-!
# Erratic memory cells in a repeated erase screen

A memory cell is erratic in a cycle if its threshold voltage after the erase pulse lies outside an acceptance window, and normal otherwise. A screen checks each cell once per cycle and rejects it at the first erratic result. From one check to the next, a switching cell turns from normal to erratic with probability a and from erratic to normal with probability b. Both are constant and independent of earlier states. The checks report the true state without influencing it, and at the first check the state probabilities are stationary, with b/(a + b) for normal.

In a mixed population, f is the fraction of switching cells before the screen, and all other cells always stay normal. The escape probability g is the probability that a switching cell is normal at every check of the screen. Among the cells that pass, the fraction of switching cells is fN.
-/

open Real

namespace ErraticMemoryCellsInARepeated

/-- The probability 1 − a that a normal cell is normal again at the next check, minus the stationary probability b/(a + b) of the normal state, equals a(1 − a − b)/(a + b). -/
theorem stay_normal_probability_sub_stationary_probability (a b : ℝ) (ha : 0 < a) (hb : 0 < b) :
    1 - a - b / (a + b) = a * (1 - a - b) / (a + b) := by
  field_simp
  ring

/-- If the fraction of switching cells among the passed cells is fN = fg/(fg + 1 − f), then the odds of finding a switching cell among them are the odds before the screen, f/(1 − f), multiplied by the escape probability g. -/
theorem switching_odds_after_screen_eq_escape_probability_mul_odds (f g fN : ℝ) (hf : 0 < f) (hg : 0 < g) (hne : f * g + 1 - f ≠ 0) (hne1 : 1 - fN ≠ 0)
    (hne2 : 1 - f ≠ 0) (efN : fN = f * g / (f * g + 1 - f)) :
    fN / (1 - fN) = g * f / (1 - f) := by
  subst efN
  grind

end ErraticMemoryCellsInARepeated
